import Mathlib

/-!
# Undercut needed to keep a lift-off deposit off the resist sidewalls

Atoms from a horizontal source disk of radius a travel in straight lines and stick where they land. They pass through a long slot of width b in a resist overhang of zero thickness, at vertical distance H from the source. Behind the overhang lies a cavity of height h with vertical sidewalls. With x measured across the slot from the source axis, the outer edge is at x = X and the inner edge at x = X − b. The undercut is the horizontal distance from an edge back to its sidewall, which stays uncoated if the undercut exceeds a threshold. The ray from the source rim at x = −a grazing the outer edge gives the outer threshold h(X + a)/H. For X − b ≤ a, the ray from x = +a grazing the inner edge gives the inner threshold h(a − X + b)/H. All five lengths are positive.
-/

open Real

namespace UndercutNeededToKeepALift

/-- At fixed X, H and h, the local scaling exponent of the outer threshold h(X + a)/H with the source radius a, that is, a times the derivative of its logarithm with respect to a, equals a/(a + X). -/
theorem outer_threshold_scaling_exponent_in_source_radius (X a H h : ℝ) (hX : 0 < X) (ha : 0 < a) (hH : 0 < H) (hh : 0 < h) :
    a * deriv (fun a ↦ log (h * (X + a) / H)) a = a / (a + X) := by
  have hder : HasDerivAt (fun a ↦ log (h * (X + a) / H)) _ a :=
    ((((hasDerivAt_id' _).const_add X).const_mul h).div_const H).log (by positivity)
  rw [hder.deriv]
  field_simp
  ring

/-- The outer threshold h(X + a)/H and the expression h(a − X + b)/H, which is the inner threshold when X − b ≤ a, add up to h(2a + b)/H. This sum does not depend on the offset X. -/
theorem sum_of_undercut_thresholds_independent_of_offset (X a H h b : ℝ) (hX : 0 < X) (ha : 0 < a) (hH : 0 < H) (hh : 0 < h) (hb : 0 < b) :
    h * (X + a) / H + h * (a - X + b) / H = h * (2 * a + b) / H := by
  ring

end UndercutNeededToKeepALift
